import Mathlib

/-!
# Apparent permittivity of a high-k stack and the density response of a free-electron electrode

A high-k dielectric of thickness tt and relative permittivity kk lies on an interfacial layer of thickness ti and relative permittivity ki, between two electrodes. The layers are planar, linear and charge-free. With ko the reference permittivity of SiO₂, the equivalent oxide thickness (EOT) at zero charge is taken to be the line ko·tt/kk + bb in tt, with intercept bb. For ideal electrodes, inside which no voltage drops, bb = ko·ti/ki; screening in the electrodes adds to the intercept. The apparent permittivity is defined as ko·tt/EOT.

In the Thomas–Fermi model, an electrode's screening length depends on the derivative of its electron density with respect to the chemical potential w, measured from the band edge. The metal is modelled as a zero-temperature free-electron gas, whose density is proportional to w^(3/2), written (√w)³. All quantities are positive.
-/

open Real

namespace ApparentPermittivityOfAHighK

/-- For an EOT of ko·tt/kk + bb, the apparent permittivity ko·tt/EOT equals kk/(1 + kk·bb/(ko·tt)). -/
theorem apparent_permittivity_from_intercept (ko kk tt bb : ℝ) (hko : 0 < ko) (hkk : 0 < kk) (htt : 0 < tt) (hbb : 0 < bb) :
    ko * tt / (ko * tt / kk + bb) = kk / (1 + kk * bb / (ko * tt)) := by
  field_simp

/-- With the ideal-electrode intercept bb = ko·ti/ki, the apparent permittivity kk/(1 + kk·bb/(ko·tt)) equals tt/(tt/kk + ti/ki). -/
theorem apparent_permittivity_with_ideal_electrodes (ko kk tt ti ki : ℝ) (hko : 0 < ko) (hkk : 0 < kk) (htt : 0 < tt) (hti : 0 < ti)
    (hki : 0 < ki) :
    kk / (1 + kk * (ko * ti / ki) / (ko * tt)) = tt / (tt / kk + ti / ki) := by
  field_simp

/-- At positive chemical potential w, the derivative with respect to w of w^(3/2), to which the free-electron density is proportional, is 3·w^(3/2)/(2w). -/
theorem deriv_three_halves_power_of_chemical_potential (w : ℝ) (hw : 0 < w) :
    deriv (fun w ↦ (√w) ^ 3) w = 3 * (√w) ^ 3 / (2 * w) := by
  have hder : HasDerivAt (fun w ↦ (√w) ^ 3) _ w :=
    ((hasDerivAt_id' _).sqrt (by positivity)).fun_pow 3
  rw [hder.deriv]
  grind

end ApparentPermittivityOfAHighK
